import Mathlib

/-!
# Third-order elasticity of a flat hexagonal sheet

A flat sheet with sixfold symmetry is strained in its plane. Axes 1 and 2 are perpendicular in-plane axes, each normal to a mirror plane. The Lagrangian strain E has components e₁ = E₁₁, e₂ = E₂₂ and e₆ = 2E₁₂. The third-order elastic constants k111, k112, k122, k222, k166 and k266 are the third derivatives, at zero strain, of the strain energy per reference area with respect to the strain components named by their digits. The coefficient of (e₁ + e₂)³ in the cubic energy, written in e₁ + e₂ and e₁ − e₂ + i·e₆, is a1.

The premises are the symmetry relations k122 = k111 + k112 − k222, k166 = (3·k222 − 2·k111 − k112)/4 and k266 = (2·k111 − k112 − k222)/4, and the expression a1 = (2·k111 + 3·k112 − k222)/24.
-/

open Real

namespace ThirdOrderElasticityOfAFlat

/-- The relations for k122, k166 and k266 satisfy the condition that a unit stretch at 60° to axis 1 has the same cubic energy as a unit stretch along axis 1. The condition is written with common factors divided out. -/
theorem cubic_energy_equal_for_stretches_at_0_and_60_degrees (k111 k112 k222 k122 k166 k266 : ℝ) (ek122 : k122 = k111 + k112 - k222)
    (ek166 : k166 = (3 * k222 - 2 * k111 - k112) / 4)
    (ek266 : k266 = (2 * k111 - k112 - k222) / 4) :
    7 * k111 = k112 + 4 * k166 + 3 * k122 + 12 * k266 + 3 * k222 := by
  subst ek266 ek166 ek122
  ring

/-- Under equal biaxial strain, the coefficient of the squared Lagrangian strain in the second Piola–Kirchhoff stress along axis 1, (k111 + 2·k112 + k122)/2, equals 12·a1. -/
theorem biaxial_stress_quadratic_coefficient_eq_twelve_a1 (k111 k112 k222 a1 k122 : ℝ) (ea1 : a1 = (2 * k111 + 3 * k112 - k222) / 24)
    (ek122 : k122 = k111 + k112 - k222) :
    (k111 + 2 * k112 + k122) / 2 = 12 * a1 := by
  subst ek122 ea1
  ring

end ThirdOrderElasticityOfAFlat
